import Mathlib

/-!
# Stokes flow under a cosine ripple on a resist sidewall

The sidewall of a resist line during a bake is modelled as an incompressible Newtonian fluid filling the half-space y < 0, in Stokes flow, with boundary conditions linearised in the edge displacement and so applied at y = 0. The coordinate x runs along the line and y along the outward normal. For an edge ripple proportional to cos(kx), with wavenumber k, the velocity components and pressure are taken as

v_x = U·k·y·exp(ky)·sin(kx),
v_y = U·(1 − ky)·exp(ky)·cos(kx),
p = −2·et·k·U·exp(ky)·cos(kx).

Here et is the constant viscosity η, and U is the amplitude of the normal velocity at y = 0, which is the rate of change of the ripple amplitude. The theorems write these expressions out in full and assume that x, k, U and, where it appears, et are positive.
-/

open Real

namespace StokesFlowUnderACosineRipple

/-- The velocity field satisfies the incompressibility condition ∂v_x/∂x = −∂v_y/∂y. -/
theorem ripple_flow_is_divergence_free (x k U y : ℝ) (hx : 0 < x) (hk : 0 < k) (hU : 0 < U) :
    deriv (fun x ↦ U * k * y * exp (k * y) * sin (k * x)) x = -deriv (fun y ↦ U * (1 - k * y) * exp (k * y) * cos (k * x)) y := by
  have hder1 : HasDerivAt (fun x ↦ U * k * y * exp (k * y) * sin (k * x)) _ x :=
    ((hasDerivAt_id' _).const_mul k).sin.const_mul (U * k * y * exp (k * y))
  have hder2 : HasDerivAt (fun y ↦ U * (1 - k * y) * exp (k * y) * cos (k * x)) _ y :=
    (((((hasDerivAt_id' _).const_mul k).const_sub 1).const_mul U).fun_mul ((hasDerivAt_id' _).const_mul k).exp).mul_const (cos (k * x))
  rw [hder1.deriv, hder2.deriv]
  ring

/-- At the surface y = 0, ∂v_x/∂y = −∂v_y/∂x, so the shear strain rate is zero there. -/
theorem shear_strain_rate_vanishes_at_surface (x k U : ℝ) (hx : 0 < x) (hk : 0 < k) (hU : 0 < U) :
    deriv (fun y ↦ U * k * y * exp (k * y) * sin (k * x)) 0 = -deriv (fun x ↦ U * (1 - k * 0) * exp (k * 0) * cos (k * x)) x := by
  have hder1 : HasDerivAt (fun y ↦ U * k * y * exp (k * y) * sin (k * x)) _ 0 :=
    (((hasDerivAt_id' _).const_mul (U * k)).fun_mul ((hasDerivAt_id' _).const_mul k).exp).mul_const (sin (k * x))
  have hder2 : HasDerivAt (fun x ↦ U * (1 - k * 0) * exp (k * 0) * cos (k * x)) _ x :=
    ((hasDerivAt_id' _).const_mul k).cos.const_mul (U * (1 - k * 0) * exp (k * 0))
  rw [hder1.deriv, hder2.deriv]
  ring

/-- At the surface y = 0, the normal stress −p + 2η·∂v_y/∂y equals 2ηkU·cos(kx). -/
theorem normal_stress_at_surface (x k U et : ℝ) (hx : 0 < x) (hk : 0 < k) (hU : 0 < U) (het : 0 < et) :
    (-((-2) * et * k * U * exp (k * 0) * cos (k * x))) + 2 * et * deriv (fun y ↦ U * (1 - k * y) * exp (k * y) * cos (k * x)) 0 = 2 * et * k * U * cos (k * x) := by
  have hder : HasDerivAt (fun y ↦ U * (1 - k * y) * exp (k * y) * cos (k * x)) _ 0 :=
    (((((hasDerivAt_id' _).const_mul k).const_sub 1).const_mul U).fun_mul ((hasDerivAt_id' _).const_mul k).exp).mul_const (cos (k * x))
  rw [hder.deriv]
  norm_num

end StokesFlowUnderACosineRipple
